import Mathlib

/-!
# Vapour delivery from a bubbler with a saturated carrier gas

A carrier gas bubbles steadily through a liquid at uniform total pressure Ps and leaves saturated with its vapour. The gas mixture is ideal, the carrier does not dissolve, and the molar volume of the liquid is neglected. The equilibrium partial pressure of the vapour is called pq where it is a given number, and pvs where it follows from the temperature Ts as pvs = p0·exp(−Hs/(Rg·Ts)). Here Hs is the molar enthalpy of vaporisation, taken as constant, Rg is the gas constant, and p0 is a constant prefactor with the unit of pressure. The flow ratio is the molar flow of vapour at the outlet divided by the molar flow of carrier, pq/(Ps − pq) or pvs/(Ps − pvs).
-/

open Real

namespace VapourDeliveryFromABubblerWith

/-- If the flow ratio of vapour to carrier is pq/(Ps − pq), the mole fraction of vapour in the outlet gas is pq/Ps. -/
theorem vapour_mole_fraction_of_flow_ratio (Ps pq : ℝ) (hPs : 0 < Ps) (hpq : 0 < pq) (hne : pq / (Ps - pq) + 1 ≠ 0)
    (hne1 : Ps - pq ≠ 0) :
    pq / (Ps - pq) / (pq / (Ps - pq) + 1) = pq / Ps := by
  grind

/-- At fixed total pressure, the derivative of the flow ratio with respect to temperature, divided by the flow ratio itself, is Ps/(Ps − pvs) · Hs/(Rg·Ts²). -/
theorem relative_temperature_sensitivity_of_flow_ratio (Ts Hs Rg p0 Ps pvs : ℝ) (hTs : 0 < Ts) (hHs : 0 < Hs) (hRg : 0 < Rg) (hp0 : 0 < p0)
    (hPs : 0 < Ps) (hne : pvs / (Ps - pvs) ≠ 0)
    (hne1 : Ps - p0 * exp ((-Hs) / (Rg * Ts)) ≠ 0) (hne2 : Ps - pvs ≠ 0)
    (epvs : pvs = p0 * exp ((-Hs) / (Rg * Ts))) :
    deriv (fun Ts ↦ p0 * exp ((-Hs) / (Rg * Ts)) / (Ps - p0 * exp ((-Hs) / (Rg * Ts)))) Ts / (pvs / (Ps - pvs)) = Ps / (Ps - pvs) * Hs / (Rg * Ts ^ 2) := by
  subst epvs
  have hder : HasDerivAt (fun Ts ↦ p0 * exp ((-Hs) / (Rg * Ts)) / (Ps - p0 * exp ((-Hs) / (Rg * Ts)))) _ Ts :=
    (((hasDerivAt_const _ (-Hs)).fun_div ((hasDerivAt_id' _).const_mul Rg) (by positivity)).exp.const_mul p0).fun_div ((((hasDerivAt_const _ (-Hs)).fun_div ((hasDerivAt_id' _).const_mul Rg) (by positivity)).exp.const_mul p0).const_sub Ps) hne1
  rw [hder.deriv]
  field_simp
  ring

/-- At fixed vapour pressure pq, the logarithmic derivative of the flow ratio with respect to the logarithm of the total pressure is −Ps/(Ps − pq). -/
theorem logarithmic_pressure_sensitivity_of_flow_ratio (Ps pq : ℝ) (hPs : 0 < Ps) (hpq : 0 < pq) (hne : pq / (Ps - pq) ≠ 0) (hne1 : Ps - pq ≠ 0) :
    Ps * deriv (fun Ps ↦ pq / (Ps - pq)) Ps / (pq / (Ps - pq)) = (-Ps) / (Ps - pq) := by
  have hder : HasDerivAt (fun Ps ↦ pq / (Ps - pq)) _ Ps :=
    (hasDerivAt_const _ pq).fun_div ((hasDerivAt_id' _).sub_const pq) hne1
  rw [hder.deriv]
  field_simp
  ring

end VapourDeliveryFromABubblerWith
